import Mathlib

/-!
# Dissolved copper in a slurry loop with an ion-exchange bed

Slurry flows through a polishing pad at volume flow Q and takes up dissolved copper at mass rate G. A fraction r of the outflow returns to the pad through an ion-exchange bed, which removes a fraction f of the copper in one pass. The rest goes to drain and is replaced by fresh, copper-free slurry, with fresh fraction b = 1 − r and fresh flow Fr = (1 − r)Q. G and f do not depend on the copper concentration or on Q.

The steady outlet concentration, in mass per volume, is G/(Q(1 − r(1 − f))). The gain 1/(1 − r(1 − f)) is its ratio to the once-through value G/Q.

For the change in time, pad and sump form one well-mixed volume V, t is the time since a copper-free start, ct is the outlet concentration at time t, and D stands for 1 − r(1 − f).
-/

open Real

namespace DissolvedCopperInASlurryLoop

/-- With the fresh fraction b = 1 − r, the gain 1/(1 − r(1 − f)) equals 1/(b + f − bf). -/
theorem gain_in_terms_of_fresh_fraction (r f : ℝ) (hr : 0 < r) (hf : 0 < f) (hne : 1 - r + f - (1 - r) * f ≠ 0)
    (hne1 : 1 - r * (1 - f) ≠ 0) :
    1 / (1 - r + f - (1 - r) * f) = 1 / (1 - r * (1 - f)) := by
  ring

/-- The derivative of the gain with respect to the fresh fraction b, at b = 0 and fixed f, is −(1 − f)/f². -/
theorem deriv_gain_fresh_fraction_at_full_return (f : ℝ) (hf : 0 < f) (hne : 0 + f - 0 * f ≠ 0) :
    deriv (fun b ↦ 1 / (b + f - b * f)) 0 = (-(1 - f)) / f ^ 2 := by
  have hder : HasDerivAt (fun b ↦ 1 / (b + f - b * f)) _ 0 :=
    (hasDerivAt_const _ 1).fun_div (((hasDerivAt_id' _).add_const f).fun_sub ((hasDerivAt_id' _).mul_const f)) (by positivity)
  rw [hder.deriv]
  ring

/-- The derivative of the gain with respect to the removed fraction f, at f = 0 and fixed b, is −(1 − b)/b². -/
theorem deriv_gain_bed_efficiency_at_zero_efficiency (b : ℝ) (hb : 0 < b) (hne : b + 0 - b * 0 ≠ 0) :
    deriv (fun f ↦ 1 / (b + f - b * f)) 0 = (-(1 - b)) / b ^ 2 := by
  have hder : HasDerivAt (fun f ↦ 1 / (b + f - b * f)) _ 0 :=
    (hasDerivAt_const _ 1).fun_div (((hasDerivAt_id' _).const_add b).fun_sub ((hasDerivAt_id' _).const_mul b)) (by positivity)
  rw [hder.deriv]
  ring

/-- With r = 1 − Fr/Q, the steady outlet concentration equals G/(Fr + f(Q − Fr)). -/
theorem outlet_concentration_in_terms_of_fresh_flow (f G Q Fr : ℝ) (hf : 0 < f) (hG : 0 < G) (hQ : 0 < Q) (hFr : 0 < Fr)
    (hne : Q * (1 - (1 - Fr / Q) * (1 - f)) ≠ 0) (hne1 : Fr + f * (Q - Fr) ≠ 0) :
    G / (Q * (1 - (1 - Fr / Q) * (1 - f))) = G / (Fr + f * (Q - Fr)) := by
  field_simp
  ring

/-- At fixed fresh flow Fr, the derivative of the steady outlet concentration with respect to the pad flow Q, at Q = Fr, is −Gf/Fr². -/
theorem deriv_outlet_concentration_pad_flow_at_fresh_flow (f G Fr : ℝ) (hf : 0 < f) (hG : 0 < G) (hFr : 0 < Fr) (hne : Fr + f * (Fr - Fr) ≠ 0) :
    deriv (fun Q ↦ G / (Fr + f * (Q - Fr))) Fr = (-G) * f / Fr ^ 2 := by
  have hder : HasDerivAt (fun Q ↦ G / (Fr + f * (Q - Fr))) _ Fr :=
    (hasDerivAt_const _ G).fun_div ((((hasDerivAt_id' _).sub_const Fr).const_mul f).const_add Fr) (by positivity)
  rw [hder.deriv]
  ring

/-- At the pad flow Q = Fr(1 + f)/f, the steady outlet concentration is G/(2Fr). -/
theorem outlet_concentration_eq_half_release_over_fresh_flow (f G Fr : ℝ) (hf : 0 < f) (hG : 0 < G) (hFr : 0 < Fr)
    (hne : Fr + f * (Fr * (1 + f) / f - Fr) ≠ 0) :
    G / (Fr + f * (Fr * (1 + f) / f - Fr)) = G / (2 * Fr) := by
  field_simp
  ring

/-- The outlet concentration c(t) = G/(QD) · (1 − exp(−QDt/V)) satisfies the copper balance V dc/dt = G − QDc. -/
theorem transient_concentration_satisfies_copper_balance (G Q V t D ct : ℝ) (hG : 0 < G) (hQ : 0 < Q) (hV : 0 < V) (ht : 0 < t) (hD : 0 < D)
    (ect : ct = G / (Q * D) * (1 - exp ((-Q) * D * t / V))) :
    V * deriv (fun t ↦ G / (Q * D) * (1 - exp ((-Q) * D * t / V))) t = G - Q * D * ct := by
  subst ect
  have hder : HasDerivAt (fun t ↦ G / (Q * D) * (1 - exp ((-Q) * D * t / V))) _ t :=
    ((((hasDerivAt_id' _).const_mul ((-Q) * D)).div_const V).exp.const_sub 1).const_mul (G / (Q * D))
  rw [hder.deriv]
  field_simp
  ring

/-- At fixed r, f times the derivative of the logarithm of the gain with respect to f is −rf/(1 − r(1 − f)). -/
theorem log_sensitivity_of_gain_to_bed_efficiency (r f : ℝ) (hr : 0 < r) (hf : 0 < f) (hne : 1 - r * (1 - f) ≠ 0) :
    f * deriv (fun f ↦ log (1 / (1 - r * (1 - f)))) f = (-r) * f / (1 - r * (1 - f)) := by
  have hder : HasDerivAt (fun f ↦ log (1 / (1 - r * (1 - f)))) _ f :=
    ((hasDerivAt_const _ 1).fun_div ((((hasDerivAt_id' _).const_sub 1).const_mul r).const_sub 1) hne).log (by positivity)
  rw [hder.deriv]
  field_simp
  ring

end DissolvedCopperInASlurryLoop
